import Mathlib

/-!
# Algebraic steps for the quantum Fisher information and the Wigner–Yanase skew information

A density operator ρ has eigenvalues pⱼ. An observable H with Tr(ρH²) finite generates the states exp(−iλH)ρ exp(iλH). In the eigenbasis of ρ, the variance V of H and a quarter of the quantum Fisher information, F/4, are weighted sums of |Kⱼₖ|², where K = H − ⟨H⟩. With p = pⱼ and q = pₖ, both taken positive, the weights are (p + q)/2 for V and (p − q)²/(2(p + q)) for F/4.

The skew information is Tr(ρH²) − Q, with Q = Tr(√ρ H √ρ H). Q is 2/π times the integral over t > 0 of the sum of AB|Hⱼₖ|²/(A + B) over pairs (j,k), where A = pⱼ/t² and B = pₖ. The symbol hh stands for the matrix element Hⱼₖ and z for the corresponding element of a trial operator, both taken real here.
-/

open Real

namespace AlgebraicStepsForTheQuantumFisher

/-- For two positive eigenvalues p and q, the weight of the pair in the variance V minus its weight in F/4 equals 2pq/(p + q). -/
theorem variance_weight_minus_quarter_fisher_weight (p q : ℝ) (hp : 0 < p) (hq : 0 < q) :
    (p + q) / 2 - (p - q) ^ 2 / (2 * (p + q)) = 2 * p * q / (p + q) := by
  field_simp
  ring

/-- For positive weights A and B, a real matrix element hh and a real trial element z, the expression A·z² + B·(hh − z)² equals AB·hh²/(A + B) plus A + B times the square of z − B·hh/(A + B). -/
theorem complete_square_in_trial_element (A B z hh : ℝ) (hA : 0 < A) (hB : 0 < B) :
    A * z ^ 2 + B * (hh - z) ^ 2 = A * B * hh ^ 2 / (A + B) + (A + B) * (z - B * hh / (A + B)) ^ 2 := by
  field_simp
  ring

end AlgebraicStepsForTheQuantumFisher
